import Mathlib

/-!
# Intercept of flat-band voltage against oxide thickness: variance and weights

A gate's effective work function follows from the intercept of flat-band voltage against equivalent oxide thickness (EOT). This relation is taken as linear, with exactly known EOTs. Each capacitor gives one reading; the errors are independent, with zero mean and common standard deviation s.

Of M capacitors, a fraction p have the thin EOT y1 and the rest the thick EOT y2. The least-squares intercept then has variance vp = s²[y2²/(Mp) + y1²/(M(1 − p))]/(y2 − y1)², taken as given. Further, pz = y2/(y1 + y2), and vmin = s²(y1 + y2)²/[M(y2 − y1)²] is that variance at p = pz.

For a linear intercept estimate using a third EOT z, w1, w2 and w3 are the weights of readings at y1, y2 and z. It is unbiased when the weights sum to one and the weighted sum of the EOTs vanishes.
-/

open Real

namespace InterceptOfFlatBandVoltageAgainst

/-- With a fraction p of the capacitors at the thin end and the rest at the thick end, the intercept variance equals vmin times pz²/p + (1 − pz)²/(1 − p). -/
theorem intercept_variance_in_terms_of_thin_fraction (y1 y2 s M p pz vmin vp : ℝ) (hy1 : 0 < y1) (hy2 : 0 < y2) (hs : 0 < s) (hM : 0 < M)
    (hp : 0 < p) (hne : M * (y2 - y1) ^ 2 ≠ 0) (hne1 : (y2 - y1) ^ 2 ≠ 0)
    (hne2 : M * (1 - p) ≠ 0) (hne3 : 1 - p ≠ 0) (epz : pz = y2 / (y1 + y2))
    (evmin : vmin = s ^ 2 * (y1 + y2) ^ 2 / (M * (y2 - y1) ^ 2))
    (evp : vp = s ^ 2 * (y2 ^ 2 / (M * p) + y1 ^ 2 / (M * (1 - p))) / (y2 - y1) ^ 2) :
    vp = vmin * (pz ^ 2 / p + (1 - pz) ^ 2 / (1 - p)) := by
  subst evp evmin epz
  field_simp
  ring

/-- For any weight w3 at EOT z, the weights w1 = (y2(1 − w3) + w3·z)/(y2 − y1) and w2 = 1 − w3 − w1 make the weighted sum of the three EOTs vanish. -/
theorem three_thickness_weights_cancel_slope_term (y1 y2 z w3 w1 w2 : ℝ) (hy1 : 0 < y1) (hy2 : 0 < y2) (hz : 0 < z) (hne : y2 - y1 ≠ 0)
    (ew1 : w1 = (y2 * (1 - w3) + w3 * z) / (y2 - y1)) (ew2 : w2 = 1 - w3 - w1) :
    w1 * y1 + w2 * y2 = (-w3) * z := by
  subst ew2 ew1
  field_simp
  ring

/-- Rescale each EOT ξ to (y1 + y2 − 2ξ)/(y2 − y1), which is +1 at y1 and −1 at y2. With w1 = (y2(1 − w3) + w3·z)/(y2 − y1) and w2 = 1 − w3 − w1, the weighted sum of the three rescaled EOTs is (y1 + y2)/(y2 − y1), independent of z and w3. -/
theorem weighted_sum_of_rescaled_thicknesses (y1 y2 z w3 w1 w2 : ℝ) (hy1 : 0 < y1) (hy2 : 0 < y2) (hz : 0 < z) (hne : y2 - y1 ≠ 0)
    (ew1 : w1 = (y2 * (1 - w3) + w3 * z) / (y2 - y1)) (ew2 : w2 = 1 - w3 - w1) :
    w1 - w2 + w3 * (y1 + y2 - 2 * z) / (y2 - y1) = (y1 + y2) / (y2 - y1) := by
  subst ew2 ew1
  field_simp
  ring

end InterceptOfFlatBandVoltageAgainst
